import Mathlib

/-!
# Upper critical field of a superconducting film from a Gaussian trial function

A superconducting film in a perpendicular field B obeys the linearised Ginzburg-Landau equation Kψ = |a|ψ, with K the pair kinetic energy and a<0 the free-energy coefficient of |ψ|². Pairs have charge −2·ee and mass ms; hb is ħ, am is |a|, and Bc2s is the upper critical field μ₀Hc2. With coherence length ξ = hb/√(2·ms·am), X = x/ξ and eta = B/B₀, where B₀ = hb/(2·ee·ξ²), K/|a| acts on functions of x alone as k = −d²/dX² + eta²X². The normalised Gaussian g₀ ∝ exp(−X²/(2u)) has squared width u in units of ξ². Pm is the mean of k in g₀; Pm<1 signals instability of the normal state. The matrix element of k between g₀ and g₂ = (2X²/u − 1)g₀/√2 is √2·Qm. The formulas for Pm, Qm and Bc2s are taken as hypotheses.
-/

open Real

namespace UpperCriticalFieldOfASuperconducting

/-- For u > 0, the expression (2u − 1)/u², which is the value of eta² at which Pm = 1, equals 1 − (1 − 1/u)². -/
theorem gaussian_threshold_sq_eq_one_sub_square (u : ℝ) (hu : 0 < u) :
    (2 * u - 1) / u ^ 2 = 1 - (1 - 1 / u) ^ 2 := by
  field_simp
  ring

/-- For positive u and eta, the Gaussian mean Pm = (eta²·u + 1/u)/2 minus the reduced field eta equals (eta·u − 1)²/(2u). -/
theorem gaussian_mean_sub_field_eq_square_div_width_sq (u eta Pm : ℝ) (hu : 0 < u) (heta : 0 < eta) (ePm : Pm = (eta ^ 2 * u + 1 / u) / 2) :
    Pm - eta = (eta * u - 1) ^ 2 / (2 * u) := by
  subst ePm
  field_simp
  ring

/-- For positive u and eta, the Gaussian mean Pm = (eta²·u + 1/u)/2 and the coupling parameter Qm = (eta²·u − 1/u)/2 satisfy Pm² − Qm² = eta². -/
theorem gaussian_mean_sq_sub_coupling_sq_eq_field_sq (u eta Pm Qm : ℝ) (hu : 0 < u) (heta : 0 < eta) (ePm : Pm = (eta ^ 2 * u + 1 / u) / 2)
    (eQm : Qm = (eta ^ 2 * u - 1 / u) / 2) :
    Pm ^ 2 - Qm ^ 2 = eta ^ 2 := by
  subst eQm ePm
  field_simp
  ring

/-- At the field Bc2s = ms·am/(ee·hb), half the cyclotron energy of a pair, ħωc/2 with ωc = 2·ee·Bc2s/ms, equals am = |a|. -/
theorem half_cyclotron_energy_at_upper_critical_field_eq_abs_a (hb ee ms am Bc2s : ℝ) (hhb : 0 < hb) (hee : 0 < ee) (hms : 0 < ms) (ham : 0 < am)
    (eBc2s : Bc2s = ms * am / (ee * hb)) :
    hb * (2 * ee * Bc2s / ms) / 2 = am := by
  subst eBc2s
  field_simp

end UpperCriticalFieldOfASuperconducting
